import Mathlib

/-!
# Grain-boundary scattering of electrons: algebraic steps toward the Mayadas–Shatzkes formula

Degenerate free electrons carry heat across grain boundaries, modelled as parallel delta-function planes of strength S and mean spacing d. The Fermi speed is vv; inside a grain, the relaxation time is tau and the mean free path is ell = vv·tau. The cosine of the angle of incidence is u. With b = (S/(ħ·vv))², a boundary reflects with probability rr = b/(u²+b); R45 is this probability at 45°, and a = 2·b·ell/d.

The Boltzmann route assumes weak, randomly placed boundaries, which reverse an electron's normal motion at the rate w = vv·b/(d·u). The Landauer route assumes independent channels and phase loss between reflections, so two obstacles with transmission probabilities t1 and t2 together transmit t12 = t1·t2/(1−(1−t1)(1−t2)). In both routes the thermal conductivity is proportional to the integral of u³/(u+a) from 0 to 1. These expressions are taken as given; the theorems verify algebraic steps.
-/

open Real

namespace GrainBoundaryScatteringOfElectronsAlgebraic

/-- For a boundary with reflection probability rr = b/(u² + b), the ratio of reflection to transmission is b/u². -/
theorem boundary_reflection_to_transmission_ratio (b u rr : ℝ) (hb : 0 < b) (hu : 0 < u) (hne : 1 - rr ≠ 0) (err : rr = b / (u ^ 2 + b)) :
    rr / (1 - rr) = b / u ^ 2 := by
  subst err
  field_simp
  ring

/-- At 45° incidence, where u² = 1/2, the ratio of reflection to transmission R45/(1 − R45) equals 2b. -/
theorem reflection_to_transmission_ratio_at_45_degrees (b R45 : ℝ) (hb : 0 < b) (hne : 1 - R45 ≠ 0) (eR45 : R45 = b / (1 / 2 + b)) :
    R45 / (1 - R45) = 2 * b := by
  subst eR45
  field_simp
  ring

/-- The reflection probability at normal incidence, b/(1 + b), equals R45/(2 − R45). -/
theorem normal_incidence_reflection_from_45_degree_reflection (b R45 : ℝ) (hb : 0 < b) (hne : 2 - R45 ≠ 0) (eR45 : R45 = b / (1 / 2 + b)) :
    b / (1 + b) = R45 / (2 - R45) := by
  subst eR45
  grind

/-- The relaxation rate 1/tau inside a grain plus twice the boundary reversal rate w equals (1 + a/u)/tau, with a written as (vv·tau/d)·R45/(1 − R45). -/
theorem total_relaxation_rate_in_terms_of_45_degree_reflection (b tau vv d u R45 : ℝ) (hb : 0 < b) (htau : 0 < tau) (hvv : 0 < vv) (hd : 0 < d)
    (hu : 0 < u) (hne : 1 - R45 ≠ 0) (eR45 : R45 = b / (1 / 2 + b)) :
    1 / tau + 2 * vv * b / (d * u) = (1 + vv * tau / d * R45 / (1 - R45) / u) / tau := by
  subst eR45
  field_simp
  ring

/-- For positive u and a, the angular integrand u³/(u + a) of the conductivity equals the polynomial u² − a·u + a² minus the term a³/(u + a). -/
theorem conductivity_integrand_polynomial_division (a u : ℝ) (ha : 0 < a) (hu : 0 < u) :
    u ^ 3 / (u + a) = u ^ 2 - a * u + a ^ 2 - a ^ 3 / (u + a) := by
  field_simp
  ring

/-- For two obstacles in series with combined transmission t12, the ratio of reflection to transmission, 1/t12 − 1, is the sum of the individual ratios (1 − t1)/t1 and (1 − t2)/t2. -/
theorem reflection_to_transmission_ratios_add_in_series (t1 t2 : ℝ) (ht1 : 0 < t1) (ht2 : 0 < t2) :
    (1 - (1 - t1) * (1 - t2)) / (t1 * t2) - 1 = (1 - t1) / t1 + (1 - t2) / t2 := by
  field_simp
  ring

/-- The reciprocal of the sum of the reflection-to-transmission ratios per unit length, 1/(2·ell·u) from the grain interiors and b/(d·u²) from the boundaries, equals the length 2·ell·u²/(u + a), with a = 2·b·ell/d. -/
theorem channel_transmission_length_closed_form (b ell d u : ℝ) (hb : 0 < b) (hell : 0 < ell) (hd : 0 < d) (hu : 0 < u) :
    1 / (1 / (2 * ell * u) + b / (d * u ^ 2)) = 2 * ell * u ^ 2 / (u + 2 * b * ell / d) := by
  field_simp

end GrainBoundaryScatteringOfElectronsAlgebraic
